import Mathlib

/-!
# Border traps in a gate oxide: hole occupation and capacitance dispersion

Holes tunnel between a semiconductor and border traps in its gate oxide, under a small ac voltage of angular frequency ω. The traps are weak, and their density and hole capture time τ do not depend on the trap energy; τ does depend on depth.

The symbol w is (E − E_F)/(k_BT), with E the trap level (degeneracy factor absorbed), E_F the hole Fermi level, k_B the Boltzmann constant and T the temperature. The equilibrium probability that a trap holds a hole is 1/(1 + exp(−w)).

The symbol r is ωτ, with τ the capture time of an empty trap at a given depth. Summed over trap energies, the traps at that depth contribute to the capacitance in proportion to arctan(r)/r, with a weight independent of frequency.
-/

open Real

namespace BorderTrapsInAGateOxide

/-- The derivative of the equilibrium hole occupation of a trap with respect to the reduced trap level w equals the probability that the trap holds a hole times the probability that it does not. -/
theorem deriv_hole_occupation_eq_occupied_mul_empty (w : ℝ) :
    deriv (fun w ↦ 1 / (1 + exp (-w))) w = 1 / (1 + exp (-w)) * (1 - 1 / (1 + exp (-w))) := by
  have hder : HasDerivAt (fun w ↦ 1 / (1 + exp (-w))) _ w :=
    (hasDerivAt_const _ 1).fun_div ((hasDerivAt_id' _).fun_neg.exp.const_add 1) (by positivity)
  rw [hder.deriv]
  field_simp
  ring

/-- For r > 0, minus the derivative of the capacitance factor arctan(r)/r with respect to ln ω at fixed depth, written as −r d/dr, equals arctan(r)/r − 1/(1 + r²). -/
theorem capacitance_dispersion_factor_at_fixed_depth (r : ℝ) (hr : 0 < r) :
    (-r) * deriv (fun r ↦ arctan r / r) r = arctan r / r - 1 / (1 + r ^ 2) := by
  have hder : HasDerivAt (fun r ↦ arctan r / r) _ r :=
    (hasDerivAt_id' _).arctan.fun_div (hasDerivAt_id' _) (by positivity)
  rw [hder.deriv]
  field_simp
  ring

end BorderTrapsInAGateOxide
